import Mathlib

/-!
# Small-field response of Heisenberg and Ising magnets in the constant-coupling approximation

A magnet above its Curie temperature is treated in the constant-coupling approximation: a single spin and a pair of neighbouring spins must give the same mean spin, here to first order in the fields. Each spin has z neighbours. The bond energy is −2J S₁·S₂ for Heisenberg spins 1/2 and −Jσ₁σ₂ for Ising spins σ = ±1. In both cases x = exp(−2J/k_BT), with temperature T and Boltzmann constant k_B. The applied field enters as the energy b, with the coupling −bS^z or −bσ. Each neighbour left out of the description acts as a further field, also an energy, which adds to b. Its value solving the linearised consistency condition is hs for Heisenberg spins and hI for Ising spins.
-/

open Real

namespace SmallFieldResponseOfHeisenbergAnd

/-- For Heisenberg spins 1/2 with the neighbour field hs, k_BT times the small-field mean spin ⟨S^z⟩, written as (b + z·hs)/4, equals b/(4 − z(1 − x)). -/
theorem heisenberg_small_field_mean_spin (z x b hs : ℝ) (hz : 0 < z) (hx : 0 < x) (hb : 0 < b)
    (hne : z / 4 - (z - 1) / (3 + x) ≠ 0) (hne1 : 4 - z * (1 - x) ≠ 0)
    (ehs : hs = b * (1 / (3 + x) - 1 / 4) / (z / 4 - (z - 1) / (3 + x))) :
    (b + z * hs) / 4 = b / (4 - z * (1 - x)) := by
  subst ehs
  grind

/-- For Ising spins with the neighbour field hI, k_BT times the small-field mean spin ⟨σ⟩, written as b + z·hI, equals 2b/(2 − z(1 − x)). -/
theorem ising_small_field_mean_spin (z x b hI : ℝ) (hz : 0 < z) (hx : 0 < x) (hb : 0 < b)
    (hne : z - 2 * (z - 1) / (1 + x) ≠ 0) (hne1 : 2 - z * (1 - x) ≠ 0)
    (ehI : hI = b * (2 / (1 + x) - 1) / (z - 2 * (z - 1) / (1 + x))) :
    b + z * hI = 2 * b / (2 - z * (1 - x)) := by
  subst ehI
  grind

end SmallFieldResponseOfHeisenbergAnd
